import Mathlib

/-!
# Error sensitivities of interaction coefficients fitted to oxygen contents of Cu–Ni melts

Copper melts, some with nickel, are in equilibrium with oxygen gas at one temperature. Oxygen mole fraction x, nickel mole fraction y and oxygen pressure p are assumed to obey ln x + Es·x + Fs·y = ln K + ½ ln p. The constants Es and Fs are the interaction coefficients of oxygen with itself and with nickel, and K is the solution constant. Melts A, B and C determine all three. qa, qb, qc and qd are the oxygen mole fractions of A to D, qn and qm the nickel mole fractions of C and D; A and B contain no nickel. pl is the oxygen pressure of A, C and D, and ph that of B, both divided by the standard pressure. A sensitivity is a reading times the partial derivative of a result with respect to it.
-/

open Real

namespace ErrorSensitivitiesOfInteractionCoefficientsFitted

/-- The sensitivities of the oxygen self-interaction coefficient to the two pressures add up to zero. A relative error shared by both pressures therefore cancels to first order. -/
theorem self_coefficient_pressure_scale_error_cancels (qa qb pl ph : ℝ) (hqa : 0 < qa) (hqb : 0 < qb) (hpl : 0 < pl) (hph : 0 < ph)
    (hne : qb - qa ≠ 0) :
    pl * deriv (fun pl ↦ (log (ph / pl) / 2 - log (qb / qa)) / (qb - qa)) pl + ph * deriv (fun ph ↦ (log (ph / pl) / 2 - log (qb / qa)) / (qb - qa)) ph = 0 := by
  have hder1 : HasDerivAt (fun pl ↦ (log (ph / pl) / 2 - log (qb / qa)) / (qb - qa)) _ pl :=
    (((((hasDerivAt_const _ ph).fun_div (hasDerivAt_id' _) (by positivity)).log (by positivity)).div_const 2).sub_const (log (qb / qa))).div_const (qb - qa)
  have hder2 : HasDerivAt (fun ph ↦ (log (ph / pl) / 2 - log (qb / qa)) / (qb - qa)) _ ph :=
    (((((hasDerivAt_id' _).div_const pl).log (by positivity)).div_const 2).sub_const (log (qb / qa))).div_const (qb - qa)
  rw [hder1.deriv, hder2.deriv]
  field_simp
  ring

/-- The sensitivity of the nickel–oxygen interaction coefficient Fs to the nickel content of melt C is −Fs. -/
theorem nickel_coefficient_sensitivity_to_nickel_content (qa qb qc qn pl ph Es Fs : ℝ) (hqa : 0 < qa) (hqb : 0 < qb) (hqc : 0 < qc) (hqn : 0 < qn)
    (hpl : 0 < pl) (hph : 0 < ph) (hne : qb - qa ≠ 0)
    (eEs : Es = (log (ph / pl) / 2 - log (qb / qa)) / (qb - qa))
    (eFs : Fs = (-(log (qc / qa) + Es * (qc - qa))) / qn) :
    qn * deriv (fun qn ↦ (-(log (qc / qa) + (log (ph / pl) / 2 - log (qb / qa)) / (qb - qa) * (qc - qa))) / qn) qn = -Fs := by
  subst eFs eEs
  have hder : HasDerivAt (fun qn ↦ (-(log (qc / qa) + (log (ph / pl) / 2 - log (qb / qa)) / (qb - qa) * (qc - qa))) / qn) _ qn :=
    (hasDerivAt_const _ (-(log (qc / qa) + (log (ph / pl) / 2 - log (qb / qa)) / (qb - qa) * (qc - qa)))).fun_div (hasDerivAt_id' _) (by positivity)
  rw [hder.deriv]
  field_simp
  ring

/-- The sensitivities of ln K to the two pressures add up to −1/2. To first order, a relative error shared by both pressures thus changes ln K by minus half that error. -/
theorem log_solution_constant_sensitivity_to_pressure_scale (qa qb pl ph : ℝ) (hqa : 0 < qa) (hqb : 0 < qb) (hpl : 0 < pl) (hph : 0 < ph)
    (hne : qb - qa ≠ 0) :
    pl * deriv (fun pl ↦ log qa - log pl / 2 + (log (ph / pl) / 2 - log (qb / qa)) / (qb - qa) * qa) pl + ph * deriv (fun ph ↦ log qa - log pl / 2 + (log (ph / pl) / 2 - log (qb / qa)) / (qb - qa) * qa) ph = (-1) / 2 := by
  have hder1 : HasDerivAt (fun pl ↦ log qa - log pl / 2 + (log (ph / pl) / 2 - log (qb / qa)) / (qb - qa) * qa) _ pl :=
    ((((hasDerivAt_id' _).log (by positivity)).div_const 2).const_sub (log qa)).fun_add (((((((hasDerivAt_const _ ph).fun_div (hasDerivAt_id' _) (by positivity)).log (by positivity)).div_const 2).sub_const (log (qb / qa))).div_const (qb - qa)).mul_const qa)
  have hder2 : HasDerivAt (fun ph ↦ log qa - log pl / 2 + (log (ph / pl) / 2 - log (qb / qa)) / (qb - qa) * qa) _ ph :=
    (((((((hasDerivAt_id' _).div_const pl).log (by positivity)).div_const 2).sub_const (log (qb / qa))).div_const (qb - qa)).mul_const qa).const_add (log qa - log pl / 2)
  rw [hder1.deriv, hder2.deriv]
  field_simp
  ring

end ErrorSensitivitiesOfInteractionCoefficientsFitted
